import Mathlib

/-!
# Acid Aggregation and Deprotection in a Chemically Amplified Resist

In a uniform resist film baked at constant temperature and volume, acid catalyses the removal of protecting groups. Free acid is in equilibrium with aggregates of n acid molecules each, both behaving as ideal solutes, and x is the fraction of dissolved acid particles (free molecules and aggregates) that are aggregates. The fraction of all acid molecules that sit in aggregates is then w = n x / (1 + (n − 1) x), and the logarithmic derivative of total acid concentration with respect to free acid concentration is 1 + (n − 1) w. Deprotection is first order in the protected groups, and no acid is lost or created. The bake time is tt, the constant rate coefficient of deprotection is qq, and the fraction of groups still protected is exp(−qq · tt), starting from 1.
-/

open Real

namespace AcidAggregationAndDeprotectionInA

/-- The factor 1 + (n − 1) w, with w written in terms of the particle fraction x, equals (1 + (n² − 1) x) / (1 + (n − 1) x). -/
theorem acid_response_factor_in_terms_of_particle_fraction (n x : ℝ) (hn : 0 < n) (hx : 0 < x) (hne : 1 + (n - 1) * x ≠ 0) :
    1 + (n - 1) * n * x / (1 + (n - 1) * x) = (1 + (n ^ 2 - 1) * x) / (1 + (n - 1) * x) := by
  field_simp
  ring

/-- The time derivative of the protected fraction exp(−qq · tt) is −qq times the protected fraction itself. -/
theorem exponential_protected_fraction_satisfies_first_order_rate_law (tt qq : ℝ) (htt : 0 < tt) (hqq : 0 < qq) :
    deriv (fun tt ↦ exp ((-qq) * tt)) tt = (-qq) * exp ((-qq) * tt) := by
  have hder : HasDerivAt (fun tt ↦ exp ((-qq) * tt)) _ tt :=
    ((hasDerivAt_id' _).const_mul (-qq)).exp
  rw [hder.deriv]
  ring

end AcidAggregationAndDeprotectionInA
